import Mathlib

/-!
# Drop in the anisotropy ratio of the first photoelectron step in a resist

Light polarised along z ejects photoelectrons in a homogeneous, unbounded model resist. Their angular distribution is proportional to 1 + βP₂(cos θ), with θ measured from z and P₂ the second Legendre polynomial. The length of the straight path to the first scattering event is independent of direction. The anisotropy ratio R = ⟨z²⟩/⟨x²⟩ of this displacement, with x one transverse axis, is then (1 + 2β/5)/(1 − β/5). Pure s-shell emission in the dipole approximation has β = 2 and R = 3.

The symbol d is the reduction of β from 2, so β = 2 − d. The symbol w is the fraction of s-shell photoelectrons released by light polarised along x, with no fixed phase relative to the z-polarised light. The intensities then add, giving R = (3 − 2w)/(1 + 2w). Both expressions for R are taken as premises.
-/

open Real

namespace DropInTheAnisotropyRatioOf

/-- For β = 2 − d with d > 0 and 1 − β/5 ≠ 0, the ratio R = (1 + 2β/5)/(1 − β/5) lies below the s-shell value 3 by exactly 5d/(3 + d). -/
theorem anisotropy_ratio_drop_for_reduced_beta (d : ℝ) (hd : 0 < d) (hne : 1 - (2 - d) / 5 ≠ 0) :
    3 - (1 + 2 * (2 - d) / 5) / (1 - (2 - d) / 5) = 5 * d / (3 + d) := by
  grind

/-- For a fraction w > 0 of photoelectrons released by x-polarised light, the ratio R = (3 − 2w)/(1 + 2w) lies below 3 by exactly 8w/(1 + 2w). -/
theorem anisotropy_ratio_drop_for_crossed_polarisation (w : ℝ) (hw : 0 < w) :
    3 - (3 - 2 * w) / (1 + 2 * w) = 8 * w / (1 + 2 * w) := by
  field_simp
  ring

end DropInTheAnisotropyRatioOf
